import Mathlib

/-!
# Gas slip and bonding-front speed between two wafers

Two wafers bond behind a straight front that moves at constant speed and drives gas out of the thin, uniform gap ahead of it. The gas is ideal, at fixed temperature, and slips at both walls to first order. The driving energy per bonded area is fixed.

In the gap, b is the gap height, z the height above the lower wall, w the slip length, vis the viscosity and g the negative pressure gradient along the flow. The gas velocity is g/(2·vis)·(z(b − z) + w·b).

For the front speed, q3 is the ambient pressure and q2 the gas pressure at the front minus q3. The slip pressure scale is q1 = 6λ·q3/b, with λ the mean free path at pressure q3; q1 and q2 do not depend on q3. The speed ratio is the front speed divided by its value without slip.
-/

open Real

namespace GasSlipAndBondingFrontSpeed

/-- At the lower wall, z = 0, the gas velocity equals the slip length times the derivative of the velocity with respect to z. -/
theorem gas_velocity_slip_condition_at_lower_wall (b w g vis : ℝ) (hb : 0 < b) (hw : 0 < w) (hg : 0 < g) (hvis : 0 < vis) :
    g / (2 * vis) * (0 * (b - 0) + w * b) = w * deriv (fun z ↦ g / (2 * vis) * (z * (b - z) + w * b)) 0 := by
  have hder : HasDerivAt (fun z ↦ g / (2 * vis) * (z * (b - z) + w * b)) _ 0 :=
    (((hasDerivAt_id' _).fun_mul ((hasDerivAt_id' _).const_sub b)).add_const (w * b)).const_mul (g / (2 * vis))
  rw [hder.deriv]
  ring

/-- At the upper wall, z = b, the gas velocity equals minus the slip length times the derivative of the velocity with respect to z. -/
theorem gas_velocity_slip_condition_at_upper_wall (b w g vis : ℝ) (hb : 0 < b) (hw : 0 < w) (hg : 0 < g) (hvis : 0 < vis) :
    g / (2 * vis) * (b * (b - b) + w * b) = (-w) * deriv (fun z ↦ g / (2 * vis) * (z * (b - z) + w * b)) b := by
  have hder : HasDerivAt (fun z ↦ g / (2 * vis) * (z * (b - z) + w * b)) _ b :=
    (((hasDerivAt_id' _).fun_mul ((hasDerivAt_id' _).const_sub b)).add_const (w * b)).const_mul (g / (2 * vis))
  rw [hder.deriv]
  ring

/-- For the speed ratio 1 + q1/q3, which holds when the excess pressure is small against the ambient pressure, −q3 times the derivative of its logarithm with respect to q3 equals q1/(q3 + q1). -/
theorem log_pressure_sensitivity_of_speed_ratio_small_excess (q1 q3 : ℝ) (hq1 : 0 < q1) (hq3 : 0 < q3) :
    (-q3) * deriv (fun q3 ↦ log (1 + q1 / q3)) q3 = q1 / (q3 + q1) := by
  have hder : HasDerivAt (fun q3 ↦ log (1 + q1 / q3)) _ q3 :=
    (((hasDerivAt_const _ q1).fun_div (hasDerivAt_id' _) (by positivity)).const_add 1).log (by positivity)
  rw [hder.deriv]
  field_simp
  ring

/-- For the speed ratio 1 + (q1/q2)·log(1 + q2/q3), which holds at finite excess pressure q2, the derivative with respect to the ambient pressure q3 is −q1/(q3(q3 + q2)). -/
theorem pressure_derivative_of_speed_ratio_finite_excess (q1 q2 q3 : ℝ) (hq1 : 0 < q1) (hq2 : 0 < q2) (hq3 : 0 < q3) :
    deriv (fun q3 ↦ 1 + q1 / q2 * log (1 + q2 / q3)) q3 = (-q1) / (q3 * (q3 + q2)) := by
  have hder : HasDerivAt (fun q3 ↦ 1 + q1 / q2 * log (1 + q2 / q3)) _ q3 :=
    (((((hasDerivAt_const _ q2).fun_div (hasDerivAt_id' _) (by positivity)).const_add 1).log (by positivity)).const_mul (q1 / q2)).const_add 1
  rw [hder.deriv]
  field_simp
  ring

end GasSlipAndBondingFrontSpeed
